import Mathlib

/-!
# Open sites and chlorine return on a chlorinated silicon surface under atomic hydrogen

Gas-phase H atoms react with a silicon surface whose sites are chlorinated, open or hydrogenated. Sites react independently with constant cross-sections, thermal desorption is left out, and all sites are chlorinated at the start.

The fluence f is the number of H atoms that have arrived per unit area. The cross-sections are xc for Cl abstraction, xa for H attachment to open sites and xh for H abstraction. Without chlorine return, ox is the open fraction of all sites at fluence f, th = xh/(xa + xh) is its limit at large fluence, and Ax = (xh − xc)/(xa + xh − xc) is minus the coefficient of exp(−xc·f) in ox.

Chlorine return to open sites has the effective cross-section xr per arriving H atom: the number of Cl atoms arriving per arriving H atom, times the cross-section for Cl bonding to an open site. The symbol mx stands for xc + th·xr.
-/

open Real

namespace OpenSitesAndChlorineReturnOn

/-- Without chlorine return, the derivative of the stated open fraction with respect to fluence equals the gain from Cl abstraction and H abstraction minus the loss to H attachment. -/
theorem open_fraction_satisfies_site_balance_without_return (xc xa xh f Ax th ox : ℝ) (hxc : 0 < xc) (hxa : 0 < xa) (hxh : 0 < xh) (hf : 0 < f)
    (hne : xa + xh - xc ≠ 0) (eAx : Ax = (xh - xc) / (xa + xh - xc))
    (eth : th = xh / (xa + xh))
    (eox : ox = th - Ax * exp ((-xc) * f) + (Ax - th) * exp ((-(xa + xh)) * f)) :
    deriv (fun f ↦ xh / (xa + xh) - (xh - xc) / (xa + xh - xc) * exp ((-xc) * f) + ((xh - xc) / (xa + xh - xc) - xh / (xa + xh)) * exp ((-(xa + xh)) * f)) f = xc * exp ((-xc) * f) + xh * (1 - exp ((-xc) * f) - ox) - xa * ox := by
  subst eox eth eAx
  have hder : HasDerivAt (fun f ↦ xh / (xa + xh) - (xh - xc) / (xa + xh - xc) * exp ((-xc) * f) + ((xh - xc) / (xa + xh - xc) - xh / (xa + xh)) * exp ((-(xa + xh)) * f)) _ f :=
    ((((hasDerivAt_id' _).const_mul (-xc)).exp.const_mul ((xh - xc) / (xa + xh - xc))).const_sub (xh / (xa + xh))).fun_add (((hasDerivAt_id' _).const_mul (-(xa + xh))).exp.const_mul ((xh - xc) / (xa + xh - xc) - xh / (xa + xh)))
  rw [hder.deriv]
  field_simp
  ring

/-- The stated open fraction without chlorine return is zero at zero fluence. -/
theorem open_fraction_without_return_zero_at_zero_fluence (xc xa xh : ℝ) (hxc : 0 < xc) (hxa : 0 < xa) (hxh : 0 < xh) (hne : xa + xh - xc ≠ 0) :
    xh / (xa + xh) - (xh - xc) / (xa + xh - xc) * exp ((-xc) * 0) + ((xh - xc) / (xa + xh - xc) - xh / (xa + xh)) * exp ((-(xa + xh)) * 0) = 0 := by
  norm_num

/-- The derivative of the stationary open fraction th/(1 + th·xr/xc) with respect to the return cross-section xr, taken at xr = 0, is −th²/xc. -/
theorem deriv_stationary_open_fraction_at_zero_return (xc xa xh th : ℝ) (hxc : 0 < xc) (hxa : 0 < xa) (hxh : 0 < xh)
    (hne : 1 + xh / (xa + xh) * 0 / xc ≠ 0) (eth : th = xh / (xa + xh)) :
    deriv (fun xr ↦ xh / (xa + xh) / (1 + xh / (xa + xh) * xr / xc)) 0 = (-th ^ 2) / xc := by
  subst eth
  have hder : HasDerivAt (fun xr ↦ xh / (xa + xh) / (1 + xh / (xa + xh) * xr / xc)) _ 0 :=
    (hasDerivAt_const _ (xh / (xa + xh))).fun_div ((((hasDerivAt_id' _).const_mul (xh / (xa + xh))).div_const xc).const_add 1) (by positivity)
  rw [hder.deriv]
  ring

/-- The coefficient of xr in the first-order expression for the chlorinated fraction is zero at zero fluence. -/
theorem first_order_chlorine_correction_zero_at_zero_fluence (xc xa xh : ℝ) (hxc : 0 < xc) (hxa : 0 < xa) (hxh : 0 < xh) (hne : xa + xh - xc ≠ 0) :
    xh / (xa + xh) / xc * (1 - exp ((-xc) * 0)) - (xh - xc) / (xa + xh - xc) * 0 * exp ((-xc) * 0) + ((xh - xc) / (xa + xh - xc) - xh / (xa + xh)) / (xa + xh - xc) * (exp ((-xc) * 0) - exp ((-(xa + xh)) * 0)) = 0 := by
  norm_num

/-- The polynomial λ² − (xa + xh + xc + xr)·λ + (xa + xh)·(xc + th·xr), whose roots are the decay rates per unit fluence with chlorine return, has the value −mx·xr·(1 − th) at λ = mx. -/
theorem rate_polynomial_at_mx (xc xa xh xr th mx : ℝ) (hxc : 0 < xc) (hxa : 0 < xa) (hxh : 0 < xh) (hxr : 0 < xr)
    (eth : th = xh / (xa + xh)) (emx : mx = xc + th * xr) :
    mx ^ 2 - (xa + xh + xc + xr) * mx + (xa + xh) * (xc + xh / (xa + xh) * xr) = (-mx) * xr * (1 - th) := by
  subst emx eth
  ring

/-- The polynomial λ² − (xa + xh + xc + xr)·λ + (xa + xh)·(xc + th·xr), whose roots are the decay rates per unit fluence with chlorine return, has the value −(xa + xh)·xr·(1 − th) at λ = xa + xh. -/
theorem rate_polynomial_at_sum_of_hydrogen_cross_sections (xc xa xh xr th : ℝ) (hxc : 0 < xc) (hxa : 0 < xa) (hxh : 0 < xh) (hxr : 0 < xr)
    (eth : th = xh / (xa + xh)) :
    (xa + xh) ^ 2 - (xa + xh + xc + xr) * (xa + xh) + (xa + xh) * (xc + xh / (xa + xh) * xr) = (-(xa + xh)) * xr * (1 - th) := by
  subst eth
  ring

end OpenSitesAndChlorineReturnOn
